import Mathlib

/-!
# Open-circuit voltage of a silver cell with an electronic leak

An electrolyte film between a silver and a tungsten electrode conducts silver ions (charge +e) and electrons. It is at open circuit and in local equilibrium with neutral silver. The ionic conductivity σ_ion and the chemical potential of the ions are uniform. The electrons are dilute and nondegenerate, with uniform mobility and standard chemical potential, so the electronic conductivity is σ₁a.

Here a is the silver activity in the film, referred to pure solid silver, and r = σ₁/σ_ion, where σ₁ is the electronic conductivity at a = 1. The ionic transference number is 1/(1 + r * a).

The value of log (a / (1 + r * a)) at the silver contact minus that at the tungsten contact is the open-circuit voltage (tungsten minus silver terminal) in units of k_BT/e. The same difference of log a is the Nernst voltage in these units.
-/

open Real

namespace OpenCircuitVoltageOfASilver

/-- The derivative of log (a / (1 + r * a)) with respect to the silver activity a is the ionic transference number 1/(1 + r * a) divided by a. -/
theorem deriv_voltage_function_eq_transference_number_div_activity (a r : ℝ) (ha : 0 < a) (hr : 0 < r) :
    deriv (fun a ↦ log (a / (1 + r * a))) a = 1 / (a * (1 + r * a)) := by
  have hder : HasDerivAt (fun a ↦ log (a / (1 + r * a))) _ a :=
    ((hasDerivAt_id' _).fun_div (((hasDerivAt_id' _).const_mul r).const_add 1) (by positivity)).log (by positivity)
  rw [hder.deriv]
  field_simp
  ring

/-- With respect to the silver activity, the derivative of the function for the voltage loss (Nernst minus open-circuit) is r * a times that of the function for the open-circuit voltage. The factor r * a is the ratio of electronic to ionic conductivity at that activity. -/
theorem deriv_voltage_loss_eq_conductivity_ratio_mul_deriv_voltage (a r : ℝ) (ha : 0 < a) (hr : 0 < r) :
    deriv (fun a ↦ log a - log (a / (1 + r * a))) a = r * a * deriv (fun a ↦ log (a / (1 + r * a))) a := by
  have hder1 : HasDerivAt (fun a ↦ log a - log (a / (1 + r * a))) _ a :=
    ((hasDerivAt_id' _).log (by positivity)).fun_sub (((hasDerivAt_id' _).fun_div (((hasDerivAt_id' _).const_mul r).const_add 1) (by positivity)).log (by positivity))
  have hder2 : HasDerivAt (fun a ↦ log (a / (1 + r * a))) _ a :=
    ((hasDerivAt_id' _).fun_div (((hasDerivAt_id' _).const_mul r).const_add 1) (by positivity)).log (by positivity)
  rw [hder1.deriv, hder2.deriv]
  field_simp
  ring

end OpenCircuitVoltageOfASilver
